import Mathlib

/-!
# Electrostatic comb drive: capacitance, axial energy slope and sideways energy slope

A comb drive has n rigid moving fingers of thickness t, each between two fixed fingers in vacuum, with gap gp on either side when centred. The comb translates without rotating. The field between overlapping faces is uniform, and the constant fringe capacitance is omitted.

X is the sideways displacement, Y the axial travel, ov the initial overlap, U the voltage, and P = n·ε₀·t, with ε₀ the vacuum permittivity. Cs is the capacitance of the overlapping faces. kL and kA are the constant lateral and axial suspension stiffnesses. At fixed voltage, the potential energy of comb, springs and source is W = kL·X²/2 + kA·Y²/2 − Cs·U²/2.

With s = X²/gp² and A = P·U²/gp, this reads W = kL·gp²·s/2 + kA·Y²/2 − A·(ov + Y)/(1 − s). At given s, it is minimised by Y = A/(kA·(1 − s)).
-/

open Real

namespace ElectrostaticCombDriveCapacitanceAxialEnergy

/-- The capacitances across the two gaps gp − X and gp + X add up to Cs = 2·P·gp·(ov + Y)/(gp² − X²). -/
theorem overlap_capacitance_of_displaced_comb (X Y gp ov P Cs : ℝ) (hX : 0 < X) (hY : 0 < Y) (hgp : 0 < gp) (hov : 0 < ov) (hP : 0 < P)
    (hne : gp - X ≠ 0) (hne1 : gp ^ 2 - X ^ 2 ≠ 0)
    (eCs : Cs = P * (ov + Y) * (1 / (gp - X) + 1 / (gp + X))) :
    Cs = 2 * P * gp * (ov + Y) / (gp ^ 2 - X ^ 2) := by
  subst eCs
  field_simp
  ring

/-- For the centred comb (X = 0) at fixed voltage, the derivative of the energy with respect to the travel Y is kA·Y − P·U²/gp. The electrostatic term P·U²/gp does not depend on the travel. -/
theorem axial_energy_derivative_of_centred_comb (Y gp ov kL kA P U : ℝ) (hY : 0 < Y) (hgp : 0 < gp) (hov : 0 < ov) (hkL : 0 < kL)
    (hkA : 0 < kA) (hP : 0 < P) (hU : 0 < U) (hne : gp - 0 ≠ 0) (hne1 : gp + 0 ≠ 0) :
    deriv (fun Y ↦ kL * 0 ^ 2 / 2 + kA * Y ^ 2 / 2 - P * (ov + Y) * (1 / (gp - 0) + 1 / (gp + 0)) * U ^ 2 / 2) Y = kA * Y - P * U ^ 2 / gp := by
  have hder : HasDerivAt (fun Y ↦ kL * 0 ^ 2 / 2 + kA * Y ^ 2 / 2 - P * (ov + Y) * (1 / (gp - 0) + 1 / (gp + 0)) * U ^ 2 / 2) _ Y :=
    (((((hasDerivAt_id' _).fun_pow 2).const_mul kA).div_const 2).const_add (kL * 0 ^ 2 / 2)).fun_sub ((((((hasDerivAt_id' _).const_add ov).const_mul P).mul_const (1 / (gp - 0) + 1 / (gp + 0))).mul_const (U ^ 2)).div_const 2)
  rw [hder.deriv]
  ring

/-- With the travel Y = A/(kA·(1 − s)) inserted, the derivative of the energy with respect to s at fixed voltage is kL·gp²/2 − A²/(kA·(1 − s)³) − A·ov/(1 − s)², for s > 0 and s ≠ 1. -/
theorem sideways_energy_slope_at_axial_balance (gp ov kL kA A s : ℝ) (hgp : 0 < gp) (hov : 0 < ov) (hkL : 0 < kL) (hkA : 0 < kA)
    (hA : 0 < A) (hs : 0 < s) (hne : kA * (1 - s) ≠ 0) (hne1 : 1 - s ≠ 0)
    (hne2 : kA * (1 - s) ^ 3 ≠ 0) (hne3 : (1 - s) ^ 2 ≠ 0) :
    deriv (fun s ↦ kL * gp ^ 2 * s / 2 + kA * (A / (kA * (1 - s))) ^ 2 / 2 - A * (ov + A / (kA * (1 - s))) / (1 - s)) s = kL * gp ^ 2 / 2 - A ^ 2 / (kA * (1 - s) ^ 3) - A * ov / (1 - s) ^ 2 := by
  have hder : HasDerivAt (fun s ↦ kL * gp ^ 2 * s / 2 + kA * (A / (kA * (1 - s))) ^ 2 / 2 - A * (ov + A / (kA * (1 - s))) / (1 - s)) _ s :=
    ((((hasDerivAt_id' _).const_mul (kL * gp ^ 2)).div_const 2).fun_add (((((hasDerivAt_const _ A).fun_div (((hasDerivAt_id' _).const_sub 1).const_mul kA) hne).fun_pow 2).const_mul kA).div_const 2)).fun_sub (((((hasDerivAt_const _ A).fun_div (((hasDerivAt_id' _).const_sub 1).const_mul kA) hne).const_add ov).const_mul A).fun_div ((hasDerivAt_id' _).const_sub 1) hne1)
  rw [hder.deriv]
  grind

end ElectrostaticCombDriveCapacitanceAxialEnergy
